import Mathlib

/-!
# Trap, radiative and Auger recombination in a three-level semiconductor

A uniformly lit semiconductor wafer has a conduction level, a valence level and one trap level. Its faces remove no carriers; thermal generation, thermal emission from traps and photon reabsorption are neglected. Free electrons and holes have the same density n, and compensating doping keeps the wafer neutral.

Light creates pairs at the rate g per volume. Nt is the trap density, kn and kp are the capture coefficients for electrons and holes, and fs = kn/(kn + kp) is the fraction of traps holding an electron. b is the radiative coefficient; an and ap are the Auger coefficients for events with two electrons and two holes. The combined coefficients are As = Nt·kn·kp/(kn + kp) for traps and Cs = an + ap for Auger events.

In the efficiency formula, a and d denote these trap and Auger coefficients, x is the carrier density divided by √(a/d), and qg = b/√(a·d).
-/

open Real

namespace TrapRadiativeAndAugerRecombinationIn

/-- With equal electron and hole densities and the trap filling fs, electron capture and hole capture balance. The rate of change of the trap filling is therefore zero. -/
theorem trap_filling_stationary_at_equal_densities (n kn kp fs : ℝ) (hn : 0 < n) (hkn : 0 < kn) (hkp : 0 < kp) (efs : fs = kn / (kn + kp)) :
    kn * n * (1 - fs) - kp * n * fs = 0 := by
  subst efs
  field_simp
  ring

/-- With equal carrier densities and the trap filling fs, the net rate for electrons equals generation minus a linear trap term, a quadratic radiative term and a cubic Auger term, with coefficients As, b and Cs. -/
theorem electron_rate_eq_abc_form (n kn kp Nt b an ap g As Cs fs : ℝ) (hn : 0 < n) (hkn : 0 < kn) (hkp : 0 < kp)
    (hNt : 0 < Nt) (hb : 0 < b) (han : 0 < an) (hap : 0 < ap) (hg : 0 < g)
    (eAs : As = Nt * kn * kp / (kn + kp)) (eCs : Cs = an + ap) (efs : fs = kn / (kn + kp)) :
    g - Nt * kn * n * (1 - fs) - b * n * n - an * n ^ 2 * n - ap * n * n ^ 2 = g - As * n - b * n ^ 2 - Cs * n ^ 3 := by
  subst efs eCs eAs
  field_simp
  ring

/-- With equal carrier densities and the trap filling fs, the net rate for holes takes the same form as that for electrons, with the same coefficients As, b and Cs. -/
theorem hole_rate_eq_abc_form (n kn kp Nt b an ap g As Cs fs : ℝ) (hn : 0 < n) (hkn : 0 < kn) (hkp : 0 < kp)
    (hNt : 0 < Nt) (hb : 0 < b) (han : 0 < an) (hap : 0 < ap) (hg : 0 < g)
    (eAs : As = Nt * kn * kp / (kn + kp)) (eCs : Cs = an + ap) (efs : fs = kn / (kn + kp)) :
    g - Nt * kp * n * fs - b * n * n - an * n ^ 2 * n - ap * n * n ^ 2 = g - As * n - b * n ^ 2 - Cs * n ^ 3 := by
  subst efs eCs eAs
  ring

/-- The internal efficiency, the radiative share of recombination written as qg/(qg + x + 1/x), equals qg/(qg + 2 + (x − 1)²/x). -/
theorem efficiency_eq_completed_square_form (b a d x qg : ℝ) (hb : 0 < b) (ha : 0 < a) (hd : 0 < d) (hx : 0 < x)
    (hne : qg + 2 + (x - 1) ^ 2 / x ≠ 0) (eqg : qg = b / √(a * d)) :
    qg / (qg + x + 1 / x) = qg / (qg + 2 + (x - 1) ^ 2 / x) := by
  subst eqg
  field_simp
  ring

end TrapRadiativeAndAugerRecombinationIn
